import Mathlib

/-!
# Drude loss function and core polarization in a metal

The valence electrons of an isotropic, nonmagnetic metal form a Drude gas with number density N, free-electron mass m and relaxation time τ. Frequencies are angular and measured in units of Ω, where Ω² = Ne²/(ε₀m). The light has frequency u, and b = 1/(Ωτ) is the damping rate in the same units. The core electrons add a real constant background, so that the relative permittivity is ε = ε₁ + iε₂ with ε₁ = a − 1/(u² + b²) and ε₂ = b/(u(u² + b²)), where a is the background permittivity. To describe how the background varies with frequency, the core is modelled by undamped oscillators. One of them, with resonance frequency x and strength Ω², contributes 1/(x² − u²) to the permittivity.
-/

open Real

namespace DrudeLossFunctionAndCorePolarization

/-- The loss function ε₂/(ε₁² + ε₂²) of the Drude gas with core background equals the absorption line of a damped oscillator with squared resonance frequency 1/a, damping rate b and prefactor 1/a². -/
theorem drude_loss_function_eq_damped_oscillator (u a b : ℝ) (hu : 0 < u) (ha : 0 < a) (hb : 0 < b)
    (hne : (a - 1 / (u ^ 2 + b ^ 2)) ^ 2 + (b / (u * (u ^ 2 + b ^ 2))) ^ 2 ≠ 0)
    (hne1 : (1 / a - u ^ 2) ^ 2 + b ^ 2 * u ^ 2 ≠ 0) :
    b / (u * (u ^ 2 + b ^ 2)) / ((a - 1 / (u ^ 2 + b ^ 2)) ^ 2 + (b / (u * (u ^ 2 + b ^ 2))) ^ 2) = b * u / a ^ 2 / ((1 / a - u ^ 2) ^ 2 + b ^ 2 * u ^ 2) := by
  field_simp
  ring

/-- The contribution of an undamped core oscillator to the permittivity at frequency u differs from its static value 1/x² by u²/(x²(x² − u²)), away from resonance. -/
theorem core_oscillator_response_minus_static_value (u x : ℝ) (hu : 0 < u) (hx : 0 < x) (hne : x ^ 2 - u ^ 2 ≠ 0)
    (hne1 : x ^ 2 * (x ^ 2 - u ^ 2) ≠ 0) :
    1 / (x ^ 2 - u ^ 2) - 1 / x ^ 2 = u ^ 2 / (x ^ 2 * (x ^ 2 - u ^ 2)) := by
  field_simp
  ring

end DrudeLossFunctionAndCorePolarization
